import Mathlib

/-!
# Depletion of silane and germane during SiGe deposition in a tube

Silane and germane flow through a tube at constant temperature and volumetric flow Q. Both are consumed at surfaces by first-order reactions, the germane rate constant being qq times the silane one. A zone with depositing area A and silane rate constant k has Damköhler number kA/Q.

Two equally long plug-flow zones have Damköhler numbers d1 and d2, and uu is the distance from the inlet in zone lengths. In the second zone (1 ≤ uu ≤ 2), the surviving fractions of silane and germane are exp(−τ) and exp(−qq·τ), with τ = d1 + d2·(uu − 1).

For comparison, a single well-mixed cell with Damköhler number D leaves the fractions 1/(1 + D) of silane and 1/(1 + qq·D) of germane. Its silane conversion XX satisfies D = XX/(1 − XX). The film's Ge/Si ratio is proportional to the surviving germane fraction divided by the surviving silane fraction.
-/

open Real

namespace DepletionOfSilaneAndGermaneDuring

/-- The second-zone expression for the surviving silane fraction, exp(−(d1 + d2·(uu − 1))), satisfies the plug-flow balance: its derivative with respect to uu is −d2 times itself. -/
theorem silane_fraction_satisfies_second_zone_balance (d1 d2 uu : ℝ) (hd1 : 0 < d1) (hd2 : 0 < d2) (huu : 0 < uu) :
    deriv (fun uu ↦ exp (-(d1 + d2 * (uu - 1)))) uu = (-d2) * exp (-(d1 + d2 * (uu - 1))) := by
  have hder : HasDerivAt (fun uu ↦ exp (-(d1 + d2 * (uu - 1)))) _ uu :=
    ((((hasDerivAt_id' _).sub_const 1).const_mul d2).const_add d1).fun_neg.exp
  rw [hder.deriv]
  ring

/-- The second-zone expression for the surviving germane fraction, exp(−qq·(d1 + d2·(uu − 1))), satisfies the plug-flow balance: its derivative with respect to uu is −qq·d2 times itself. -/
theorem germane_fraction_satisfies_second_zone_balance (qq d1 d2 uu : ℝ) (hqq : 0 < qq) (hd1 : 0 < d1) (hd2 : 0 < d2) (huu : 0 < uu) :
    deriv (fun uu ↦ exp ((-qq) * (d1 + d2 * (uu - 1)))) uu = (-qq) * d2 * exp ((-qq) * (d1 + d2 * (uu - 1))) := by
  have hder : HasDerivAt (fun uu ↦ exp ((-qq) * (d1 + d2 * (uu - 1)))) _ uu :=
    (((((hasDerivAt_id' _).sub_const 1).const_mul d2).const_add d1).const_mul (-qq)).exp
  rw [hder.deriv]
  ring

/-- With D = XX/(1 − XX) and nonzero denominators, the ratio (1 + D)/(1 + qq·D) of the surviving germane fraction to the surviving silane fraction in a single well-mixed cell equals 1/(1 + (qq − 1)·XX). -/
theorem well_mixed_cell_survival_ratio_in_terms_of_conversion (qq XX : ℝ) (hqq : 0 < qq) (hXX : 0 < XX) (hne : 1 + qq * (XX / (1 - XX)) ≠ 0)
    (hne1 : 1 - XX ≠ 0) (hne2 : 1 + (qq - 1) * XX ≠ 0) :
    (1 + XX / (1 - XX)) / (1 + qq * (XX / (1 - XX))) = 1 / (1 + (qq - 1) * XX) := by
  field_simp
  ring

end DepletionOfSilaneAndGermaneDuring
